import Mathlib

/-!
# Quantum efficiency of a negative-affinity photocathode in reflection mode

Light enters a thick, uniform, field-free p-type semiconductor through its emitting surface. A fraction Rr of the incident photons is reflected; the rest are absorbed with absorption coefficient al, each creating one conduction electron. The electrons thermalise where they are created, then diffuse with diffusion length L and recombine in the bulk. The surface removes every electron that reaches it, and a fraction P of these arrivals is emitted into vacuum. The quantum efficiency, the number of emitted electrons per incident photon, is then (1 - Rr) * P * al * L / (1 + al * L). For a cathode whose diffusion length changes from L to Lp while all else stays the same, (1 + u / L) / (1 + u / Lp) is the ratio of new to old quantum efficiency, where u is the absorption length, the reciprocal of the absorption coefficient.
-/

open Real

namespace QuantumEfficiencyOfANegativeAffinity

/-- For a nonzero quantum efficiency, the non-reflected fraction of the light divided by the quantum efficiency equals 1/P plus 1/(P L) times the absorption length 1/al. -/
theorem non_reflected_fraction_div_quantum_efficiency (L al P Rr : ℝ) (hL : 0 < L) (hal : 0 < al) (hP : 0 < P) (hRr : 0 < Rr)
    (hne : (1 - Rr) * P * al * L / (1 + al * L) ≠ 0) :
    (1 - Rr) / ((1 - Rr) * P * al * L / (1 + al * L)) = 1 / P + 1 / (P * L * al) := by
  grind

/-- The derivative of the ratio of new to old quantum efficiency with respect to the absorption length u is (1/L - 1/Lp) / (1 + u/Lp)². -/
theorem deriv_quantum_efficiency_ratio_absorption_length (L u Lp : ℝ) (hL : 0 < L) (hu : 0 < u) (hLp : 0 < Lp) :
    deriv (fun u ↦ (1 + u / L) / (1 + u / Lp)) u = (1 / L - 1 / Lp) / (1 + u / Lp) ^ 2 := by
  have hder : HasDerivAt (fun u ↦ (1 + u / L) / (1 + u / Lp)) _ u :=
    (((hasDerivAt_id' _).div_const L).const_add 1).fun_div (((hasDerivAt_id' _).div_const Lp).const_add 1) (by positivity)
  rw [hder.deriv]
  ring

end QuantumEfficiencyOfANegativeAffinity
